import Mathlib

/-!
# Sum of the nuclear frequencies of a weakly coupled electron–nucleus pair: two algebraic steps

An electron spin 1/2 in a strong magnetic field is weakly coupled to a nuclear spin 1/2. Its two-pulse echo is modulated at the sum of the two nuclear frequencies. All frequencies and couplings are angular frequencies: w is the nuclear Larmor frequency, a the isotropic hyperfine coupling, T the point-dipole coupling, and va, vb are the nuclear frequencies for electron spin projections +1/2 and −1/2. The abbreviations are Dq = 3T/4, xi = (2a + T)/(4w), p = w(1 − xi) and q = w(1 + xi).

With θ the angle between the field and the electron–nucleus axis, the model gives va² = p² + Dq² − 2p·Dq·cos 2θ and vb² = q² + Dq² + 2q·Dq·cos 2θ. The sum va + vb is largest where q·va = p·vb, at cos 2θ = (Dq/2)(1/p − 1/q). The theorems prove two algebraic steps in locating this maximum.
-/

open Real

namespace SumOfTheNuclearFrequenciesOf

/-- The squared sum of the two nuclear frequencies, multiplied by pq, equals (p + q)(q·va² + p·vb²) minus the square of q·va − p·vb. -/
theorem weighted_square_of_sum_frequency (w T va vb a xi p q : ℝ) (hw : 0 < w) (hT : 0 < T) (hva : 0 < va) (hvb : 0 < vb)
    (exi : xi = (2 * a + T) / (4 * w)) (ep : p = w * (1 - xi)) (eq : q = w * (1 + xi)) :
    p * q * (va + vb) ^ 2 = (p + q) * (q * va ^ 2 + p * vb ^ 2) - (q * va - p * vb) ^ 2 := by
  subst eq ep exi
  ring

/-- For nonzero denominators, the expression (Dq/2)(1/p − 1/q) for cos 2θ at the largest sum frequency equals 3T·xi/(4w(1 − xi²)). -/
theorem edge_orientation_expression_in_couplings (w T a Dq xi p q : ℝ) (hw : 0 < w) (hT : 0 < T) (hne : p ≠ 0) (hne1 : q ≠ 0)
    (hne2 : 4 * w * (1 - xi ^ 2) ≠ 0) (eDq : Dq = 3 * T / 4)
    (exi : xi = (2 * a + T) / (4 * w)) (ep : p = w * (1 - xi)) (eq : q = w * (1 + xi)) :
    Dq / 2 * (1 / p - 1 / q) = 3 * T * xi / (4 * w * (1 - xi ^ 2)) := by
  subst eq ep exi eDq
  grind

end SumOfTheNuclearFrequenciesOf
